import Mathlib

/-!
# Gay-Berne contact distance for T-shaped and end-to-end molecules

Two identical elongated molecules are modelled as uniaxial Gaussian densities with variance s² across the axis and s² + v along it. Their overlap decays with centre distance r as exp(−r²/σ²). The Gay-Berne range function σ is taken as given:

σ = 2s/√(1 − (χ/2)[(c₁ + c₂)²/(1 + χc) + (c₁ − c₂)²/(1 − χc)]).

Here c is the cosine between the two axes, c₁ and c₂ are the cosines between each axis and the line of centres, and χ = v/(2s² + v) is the anisotropy. In the theorems, dv is the positive ratio v/s², so χ = dv/(2 + dv) and the squared aspect ratio is κ² = 1 + dv; xg is χ. The squared expression on each left side is σ/s with the cosines inserted. The hypotheses hne, hne1, hne2 and hne3 state that denominators are nonzero.
-/

open Real

namespace GayBerneContactDistanceForT

/-- In the T-shaped arrangement (c = 0, c₁ = 1, c₂ = 0), the range function satisfies (σ/s)² = 4/(1 − χ). -/
theorem t_shaped_range_function_squared (dv xg : ℝ) (hdv : 0 < dv)
    (hne : √(1 - dv / (2 + dv) / 2 * ((1 + 0) ^ 2 / (1 + dv / (2 + dv) * 0) + (1 - 0) ^ 2 / (1 - dv / (2 + dv) * 0))) ≠ 0)
    (hne1 : 1 + dv / (2 + dv) * 0 ≠ 0) (hne2 : 1 - dv / (2 + dv) * 0 ≠ 0) (hne3 : 1 - xg ≠ 0)
    (exg : xg = dv / (2 + dv)) :
    (2 / √(1 - dv / (2 + dv) / 2 * ((1 + 0) ^ 2 / (1 + dv / (2 + dv) * 0) + (1 - 0) ^ 2 / (1 - dv / (2 + dv) * 0)))) ^ 2 = 4 / (1 - xg) := by
  subst exg
  grind

/-- In the end-to-end arrangement (c = c₁ = c₂ = 1), the range function satisfies (σ/s)² = 4(1 + v/s²), which is four times the squared aspect ratio. -/
theorem end_to_end_range_function_squared (dv : ℝ) (hdv : 0 < dv)
    (hne : √(1 - dv / (2 + dv) / 2 * ((1 + 1) ^ 2 / (1 + dv / (2 + dv) * 1) + (1 - 1) ^ 2 / (1 - dv / (2 + dv) * 1))) ≠ 0)
    (hne1 : 1 - dv / (2 + dv) * 1 ≠ 0) :
    (2 / √(1 - dv / (2 + dv) / 2 * ((1 + 1) ^ 2 / (1 + dv / (2 + dv) * 1) + (1 - 1) ^ 2 / (1 - dv / (2 + dv) * 1)))) ^ 2 = 4 * (1 + dv) := by
  grind

end GayBerneContactDistanceForT
